import Mathlib

/-!
# Density scaling of the jellium Hamiltonian: algebraic steps

Jellium is Np electrons of mass ms in a rigid, uniform, neutralising background, in a cube (square) of side L and volume V. Here hb is ħ, and g = qₑ²/(4πε₀κ), with elementary charge qₑ and relative permittivity κ. The Bohr radius is a_B = hb²/(ms·g), the Rydberg energy Ry = ms·g²/(2·hb²). The ball holding one electron on average has radius r₀ = rs·a_B, and z = L/r₀, so L = z·rs·a_B. With periodic boundaries, wave numbers are 2πp/L, where p is the length of an integer vector. The Coulomb Fourier transform at wave number q is taken as ṽ(q) = 4πg/q² in three dimensions and 2πg/q in two. In three dimensions, at distance x (units r₀), a point electron's potential is 2/x (energy units Ry/rs); an electron spread uniformly over a unit ball gives 3 − x² inside. All variables are positive reals.
-/

open Real

namespace DensityScalingOfTheJelliumHamiltonian

/-- The point-charge potential 2/x minus the interior potential 3 − x² of a uniformly charged unit ball equals (1 − x)²(2 + x)/x. -/
theorem point_minus_ball_potential_factorization (x : ℝ) (hx : 0 < x) :
    2 / x - 3 + x ^ 2 = (1 - x) ^ 2 * (2 + x) / x := by
  field_simp
  ring

/-- The coefficients of ṽ(0)/V in the electron–electron, electron–background and background–background terms, Np(Np − 1)/2, −Np² and Np²/2, add up to −Np/2. -/
theorem zero_wave_vector_coefficients_sum_to_minus_half_electron_number (Np : ℝ) (hNp : 0 < Np) :
    Np * (Np - 1) / 2 - Np ^ 2 + Np ^ 2 / 2 = (-Np) / 2 := by
  ring

/-- The kinetic energy of a plane wave with wave number 2πp/L equals Ry/rs² times (2π/z)²p². -/
theorem plane_wave_kinetic_energy_scaling (z hb ms g rs p : ℝ) (hz : 0 < z) (hhb : 0 < hb) (hms : 0 < ms) (hg : 0 < g)
    (hrs : 0 < rs) (hp : 0 < p) :
    hb ^ 2 * (2 * π * p / (z * rs * hb ^ 2 / (ms * g))) ^ 2 / (2 * ms) = ms * g ^ 2 / (2 * hb ^ 2 * rs ^ 2) * (2 * π / z) ^ 2 * p ^ 2 := by
  field_simp

/-- In three dimensions, the interaction coefficient ṽ(q)/(2L³) at q = 2πp/L equals Ry/rs² times rs/(zπp²). -/
theorem coulomb_coefficient_scaling_three_dimensions (z hb ms g rs p : ℝ) (hz : 0 < z) (hhb : 0 < hb) (hms : 0 < ms) (hg : 0 < g)
    (hrs : 0 < rs) (hp : 0 < p) :
    4 * π * g / (2 * π * p / (z * rs * hb ^ 2 / (ms * g))) ^ 2 / (2 * (z * rs * hb ^ 2 / (ms * g)) ^ 3) = ms * g ^ 2 / (2 * hb ^ 2 * rs ^ 2) * rs / (z * π * p ^ 2) := by
  field_simp
  ring

/-- In two dimensions, the interaction coefficient ṽ(q)/(2L²) at q = 2πp/L equals Ry/rs² times rs/(zp). -/
theorem coulomb_coefficient_scaling_two_dimensions (z hb ms g rs p : ℝ) (hz : 0 < z) (hhb : 0 < hb) (hms : 0 < ms) (hg : 0 < g)
    (hrs : 0 < rs) (hp : 0 < p) :
    2 * π * g / (2 * π * p / (z * rs * hb ^ 2 / (ms * g))) / (2 * (z * rs * hb ^ 2 / (ms * g)) ^ 2) = ms * g ^ 2 / (2 * hb ^ 2 * rs ^ 2) * rs / (z * p) := by
  field_simp

end DensityScalingOfTheJelliumHamiltonian
